import Mathlib

/-!
# Boron uptake by an interface-trap layer in silicon: Laplace amplitudes and the starting value at the surface

Boron diffuses with constant diffusivity D in silicon (x > 0), initially at uniform concentration C0. At the impermeable oxide interface, traps in local equilibrium hold b·C(0,t) boron per area, initially N0; b is the silicon thickness holding as much boron as the traps at equal concentration. With Laplace variable p, the transformed concentration is C0/p + A·exp(−x√(p/D)). Initially empty traps give C(0,t) = C0(1 − w), where w = exp(k²t)·erfc(k√t) and k = √D/b.

On a grid of spacing h, the surface node owns half a cell and the initially empty traps. With Laplace variable pg, the transform at node j is C0/pg plus an amplitude times exp(−j·th). This amplitude is Ag if the half-cell's boron is initially shared with the traps (conservative start), and Az if the surface node starts at zero. The amplitude formulas are premises.
-/

open Real

namespace BoronUptakeByAnInterfaceTrap

/-- For positive k and p with p ≠ k², the expression (1 − k/√p)/(p − k²) obtained for the Laplace transform of w equals 1/[√p(√p + k)]. -/
theorem surface_depletion_transform_simplifies (k p : ℝ) (hk : 0 < k) (hp : 0 < p) (hne : p - k ^ 2 ≠ 0) :
    (1 - k / √p) / (p - k ^ 2) = 1 / (√p * (√p + k)) := by
  grind

/-- The grid amplitude Az for a surface node starting at zero and the amplitude Ag for the conservative start have the ratio Az/Ag = 1 + h/(2b). -/
theorem zero_start_to_conservative_start_amplitude_ratio (D b C0 h th pg Ag Az : ℝ) (hD : 0 < D) (hb : 0 < b) (hC0 : 0 < C0) (hh : 0 < h)
    (hth : 0 < th) (hne : b * pg + D / h * sinh th ≠ 0) (hne1 : Ag ≠ 0)
    (epg : pg = 2 * D / h ^ 2 * (cosh th - 1))
    (eAg : Ag = (-b) * C0 / (b * pg + D / h * sinh th))
    (eAz : Az = (-(b + h / 2)) * C0 / (b * pg + D / h * sinh th)) :
    Az / Ag = 1 + h / (2 * b) := by
  subst eAz eAg epg
  grind

/-- For an initial trap content N0 > 0, the amplitude A = −(b·C0 − N0)/(bp + √(Dp)) satisfies the Laplace-transformed surface balance: the trapping rate bp(C0/p + A) − N0 equals the diffusive flux into the traps, −A√(Dp). -/
theorem prefilled_trap_amplitude_satisfies_surface_balance (D b C0 N0 p A : ℝ) (hD : 0 < D) (hb : 0 < b) (hC0 : 0 < C0) (hN0 : 0 < N0) (hp : 0 < p)
    (eA : A = (-(b * C0 - N0)) / (b * p + √(D * p))) :
    b * p * (C0 / p + A) - N0 = (-A) * √(D * p) := by
  subst eA
  field_simp
  ring

end BoronUptakeByAnInterfaceTrap
